import Mathlib

/-!
# Density response of a hydrogen inductive plasma to small power changes

A global model describes a hydrogen inductive plasma with fixed gas density, prescribed absorbed power and electron temperature th (in energy units). Per electron, the ionisation rate is ν_iz ∝ exp(−z/th), with z the ionisation energy, the wall loss rate is ν_w ∝ √th, and the energy loss rate is F. Linearising the particle and energy balances about the steady state (ν_iz = ν_w) gives

ẍ + (gs + ph·ws)·ẋ + gs·ws·x = gs·ws·p,

where x and p are the relative changes of plasma density and power, and dots denote time derivatives. Here gs = d(ν_iz − ν_w)/d(ln th), ws = F/(3·th/2) and ph = d(ln F)/d(ln th), all at the steady state. The response times ta and tb correspond to the density response's poles −1/ta and −1/tb; tt is the time since a small power step.
-/

open Real

namespace DensityResponseOfAHydrogenInductive

/-- The ratio of the ionisation rate to the wall loss rate, which is exp(−z/th)/√th up to a constant factor, has logarithmic slope z/th − 1/2 with respect to the electron temperature th. -/
theorem log_slope_of_ionisation_to_wall_loss_ratio (z th : ℝ) (hz : 0 < z) (hth : 0 < th) :
    th * deriv (fun th ↦ log (exp ((-z) / th) / √th)) th = z / th - 1 / 2 := by
  have hder : HasDerivAt (fun th ↦ log (exp ((-z) / th) / √th)) _ th :=
    (((hasDerivAt_const _ (-z)).fun_div (hasDerivAt_id' _) (by positivity)).exp.fun_div ((hasDerivAt_id' _).sqrt (by positivity)) (by positivity)).log (by positivity)
  rw [hder.deriv]
  field_simp
  rw [Real.sq_sqrt (by positivity)]
  ring

/-- The discriminant (gs + ph·ws)² − 4·gs·ws of the characteristic polynomial of the density response equals (gs − ph·ws)² + 4·gs·ws·(ph − 1). -/
theorem density_response_discriminant_identity (gs ws ph : ℝ) (hgs : 0 < gs) (hws : 0 < ws) (hph : 0 < ph) :
    (gs + ph * ws) ^ 2 - 4 * gs * ws = (gs - ph * ws) ^ 2 + 4 * gs * ws * (ph - 1) := by
  ring

/-- For distinct positive response times ta and tb, the normalised density step response 1 − (ta·exp(−tt/ta) − tb·exp(−tt/tb))/(ta − tb) has time derivative (exp(−tt/ta) − exp(−tt/tb))/(ta − tb) at every time tt > 0. -/
theorem slope_of_density_step_response (ta tb tt : ℝ) (hta : 0 < ta) (htb : 0 < tb) (htt : 0 < tt) (hne : ta - tb ≠ 0) :
    deriv (fun tt ↦ 1 - (ta * exp ((-tt) / ta) - tb * exp ((-tt) / tb)) / (ta - tb)) tt = (exp ((-tt) / ta) - exp ((-tt) / tb)) / (ta - tb) := by
  have hder : HasDerivAt (fun tt ↦ 1 - (ta * exp ((-tt) / ta) - tb * exp ((-tt) / tb)) / (ta - tb)) _ tt :=
    (((((hasDerivAt_id' _).fun_neg.div_const ta).exp.const_mul ta).fun_sub (((hasDerivAt_id' _).fun_neg.div_const tb).exp.const_mul tb)).div_const (ta - tb)).const_sub 1
  rw [hder.deriv]
  field_simp
  ring

end DensityResponseOfAHydrogenInductive
